import Mathlib

/-!
# Sheath exponent and plasma flow in a spherical-shell discharge

A capacitively coupled discharge fills the shell between a smaller electrode a and a larger electrode b. Mean sheath voltages V and edge densities follow V_a/V_b = (A_b/A_a)^qs and n_a/n_b = (A_b/A_a)^ps, with A the plasma-edge areas. Both thin sheaths carry the same rf current, with rf amplitude proportional to V. For sheath width s, density varies as V^(3/2)/s^ms, which gives ms = (3qs − 2ps)/(2(qs − 1)). In the scale-error theorem, z is the common relative error of all ln(A_b/A_a).

In the plasma, ionisation per electron is uniform and ions drift with constant mean free path. In scaled units, n is density, w outward ion speed, G = n·w flux and r radius. Force balance and continuity read n′ = −G²/n and G′ = n − 2G/r, so dr/dw = 1/(1 + w³ − 2w/r). In the curvature theorem, z is 1/r.
-/

open Real

namespace SheathExponentAndPlasmaFlowIn

/-- The derivative of the sheath exponent (3qs − 2ps)/(2(qs − 1)) with respect to the voltage exponent qs, at fixed ps, is −(3 − 2ps)/(2(qs − 1)²). -/
theorem deriv_sheath_exponent_wrt_voltage_exponent (qs ps : ℝ) (hqs : 0 < qs) (hps : 0 < ps) (hne : 2 * (qs - 1) ≠ 0)
    (hne1 : 2 * (qs - 1) ^ 2 ≠ 0) :
    deriv (fun qs ↦ (3 * qs - 2 * ps) / (2 * (qs - 1))) qs = (-(3 - 2 * ps)) / (2 * (qs - 1) ^ 2) := by
  have hder : HasDerivAt (fun qs ↦ (3 * qs - 2 * ps) / (2 * (qs - 1))) _ qs :=
    (((hasDerivAt_id' _).const_mul 3).sub_const (2 * ps)).fun_div (((hasDerivAt_id' _).sub_const 1).const_mul 2) hne
  rw [hder.deriv]
  field_simp
  ring

/-- The derivative of the sheath exponent (3qs − 2ps)/(2(qs − 1)) with respect to the density exponent ps, at fixed qs, is −1/(qs − 1). -/
theorem deriv_sheath_exponent_wrt_density_exponent (qs ps : ℝ) (hqs : 0 < qs) (hps : 0 < ps) (hne : 2 * (qs - 1) ≠ 0) (hne1 : qs - 1 ≠ 0) :
    deriv (fun ps ↦ (3 * qs - 2 * ps) / (2 * (qs - 1))) ps = (-1) / (qs - 1) := by
  have hder : HasDerivAt (fun ps ↦ (3 * qs - 2 * ps) / (2 * (qs - 1))) _ ps :=
    (((hasDerivAt_id' _).const_mul 2).const_sub (3 * qs)).div_const (2 * (qs - 1))
  rw [hder.deriv]
  field_simp

/-- When a common scale error z divides both exponents qs and ps by 1 + z, the derivative of the sheath exponent with respect to z at z = 0 is ms/(qs − 1). -/
theorem deriv_sheath_exponent_wrt_area_scale_error (qs ps ms : ℝ) (hqs : 0 < qs) (hps : 0 < ps) (hne : 2 * (qs - 1) ≠ 0)
    (hne1 : 2 * (qs / (1 + 0) - 1) ≠ 0) (hne2 : qs - 1 ≠ 0)
    (ems : ms = (3 * qs - 2 * ps) / (2 * (qs - 1))) :
    deriv (fun z ↦ (3 * qs / (1 + z) - 2 * ps / (1 + z)) / (2 * (qs / (1 + z) - 1))) 0 = ms / (qs - 1) := by
  subst ems
  have hder : HasDerivAt (fun z ↦ (3 * qs / (1 + z) - 2 * ps / (1 + z)) / (2 * (qs / (1 + z) - 1))) _ 0 :=
    (((hasDerivAt_const _ (3 * qs)).fun_div ((hasDerivAt_id' _).const_add 1) (by positivity)).fun_sub ((hasDerivAt_const _ (2 * ps)).fun_div ((hasDerivAt_id' _).const_add 1) (by positivity))).fun_div ((((hasDerivAt_const _ qs).fun_div ((hasDerivAt_id' _).const_add 1) (by positivity)).sub_const 1).const_mul 2) (by positivity)
  rw [hder.deriv]
  grind

/-- For outward flow, inserting force balance and continuity into 3n²n′ + 3G²G′, the radial derivative of n³ + G³, gives −6G³/r. -/
theorem density_cubed_plus_flux_cubed_radial_rate (n G r : ℝ) (hn : 0 < n) (hG : 0 < G) (hr : 0 < r) :
    3 * n ^ 2 * ((-G ^ 2) / n) + 3 * G ^ 2 * (n - 2 * G / r) = (-6) * G ^ 3 / r := by
  field_simp
  ring

/-- At fixed outward ion speed w, the derivative of dr/dw = 1/(1 + w³ − 2wz) with respect to the inverse radius z, taken at z = 0, is 2w/(1 + w³)². -/
theorem deriv_inverse_speed_gradient_wrt_curvature (w : ℝ) (hw : 0 < w) (hne : 1 + w ^ 3 - 2 * w * 0 ≠ 0) :
    deriv (fun z ↦ 1 / (1 + w ^ 3 - 2 * w * z)) 0 = 2 * w / (1 + w ^ 3) ^ 2 := by
  have hder : HasDerivAt (fun z ↦ 1 / (1 + w ^ 3 - 2 * w * z)) _ 0 :=
    (hasDerivAt_const _ 1).fun_div (((hasDerivAt_id' _).const_mul (2 * w)).const_sub (1 + w ^ 3)) (by positivity)
  rw [hder.deriv]
  ring

end SheathExponentAndPlasmaFlowIn
